import Mathlib

/-!
# Misalignment and angle errors in the Bond method for lattice parameters

The Bond method measures a lattice parameter a from two reflecting crystal positions, rotated by ±ψ from where the plane normal faces the source. The observed value a_obs is proportional to 1/sin θ, where θ = 90°−ψ. Sg is the sine of the glancing angle for reflection, including refraction. For plane-normal tilt Δ and axial ray inclination φ, Sg = cosΔ·cosφ·sinθ + sinΔ·sinφ.

In the first theorem, Dl = 4Δ and Ph = 4φ. In the second, Dl is Δ itself and Ph is the beam's mean inclination; to second order, the fractional geometric error of a_obs is −(Dl²+Ph²)/2 + Dl·Ph/Sg plus a tilt-independent divergence term. In the third, t is the Bragg angle and ep the error in θ; without refraction or other errors, a_obs/a = sin(t)/sin(t+ep). Dl, Ph, t and ep are in radians.
-/

open Real

namespace MisalignmentAndAngleErrorsInThe

/-- For one ray, with Δ = Dl/4, φ = Ph/4 and sin θ = (Sg − sin Δ sin φ)/(cos Δ cos φ), the geometric factor Sg/sin θ in the observed lattice parameter equals cos Δ cos φ/(1 − sin Δ sin φ/Sg). This holds for Sg > 0 and nonzero denominators. -/
theorem single_ray_tilt_and_inclination_factor (Sg Dl Ph : ℝ) (hSg : 0 < Sg)
    (hne : (Sg - sin (Dl / 4) * sin (Ph / 4)) / (cos (Dl / 4) * cos (Ph / 4)) ≠ 0)
    (hne1 : cos (Dl / 4) * cos (Ph / 4) ≠ 0)
    (hne2 : 1 - sin (Dl / 4) * sin (Ph / 4) / Sg ≠ 0) :
    Sg / ((Sg - sin (Dl / 4) * sin (Ph / 4)) / (cos (Dl / 4) * cos (Ph / 4))) = cos (Dl / 4) * cos (Ph / 4) / (1 - sin (Dl / 4) * sin (Ph / 4) / Sg) := by
  field_simp

/-- For Sg > 0, the derivative of the second-order geometric error −(Dl² + Ph²)/2 + Dl·Ph/Sg with respect to the tilt Dl vanishes at Dl = Ph/Sg. -/
theorem second_order_geometric_error_stationary_in_tilt (Sg Ph : ℝ) (hSg : 0 < Sg) :
    deriv (fun Dl ↦ (-(Dl ^ 2 + Ph ^ 2)) / 2 + Dl * Ph / Sg) (Ph / Sg) = 0 := by
  have hder : HasDerivAt (fun Dl ↦ (-(Dl ^ 2 + Ph ^ 2)) / 2 + Dl * Ph / Sg) _ (Ph / Sg) :=
    ((((hasDerivAt_id' _).fun_pow 2).add_const (Ph ^ 2)).fun_neg.div_const 2).fun_add (((hasDerivAt_id' _).mul_const Ph).div_const Sg)
  rw [hder.deriv]
  ring

/-- For a Bragg angle t > 0 with sin t ≠ 0, the derivative of a_obs/a = sin t/sin(t + ep) with respect to the angle error ep, at ep = 0, is −cos t/sin t = −cot t. -/
theorem angle_error_sensitivity_eq_neg_cot_bragg_angle (t : ℝ) (ht : 0 < t) (hne : sin (t + 0) ≠ 0) (hne1 : sin t ≠ 0) :
    deriv (fun ep ↦ sin t / sin (t + ep)) 0 = (-cos t) / sin t := by
  have hder : HasDerivAt (fun ep ↦ sin t / sin (t + ep)) _ 0 :=
    (hasDerivAt_const _ (sin t)).fun_div ((hasDerivAt_id' _).const_add t).sin (by positivity)
  rw [hder.deriv]
  field_simp
  ring

end MisalignmentAndAngleErrorsInThe
